import Mathlib

/-!
# Cracking thickness of a shrinking gel film on a rigid substrate

An isotropic, linearly elastic gel film of thickness hs, bonded to a rigid substrate, densifies with small free linear shrinkage ss. Y is Young's modulus and v Poisson's ratio, taken positive. The plane-strain constants are E′ = Y/(1−v²) and ν′ = v/(1−v). Uncracked, the film carries the in-plane tensile stress sg = Y·ss/(1−v). A long channel crack through the thickness has energy release rate G = Zs·sg²·hs/E′, with dimensionless geometry factor Zs; it can advance when G reaches the fracture energy Gs. The crack adds a plane-strain correction with normal stresses ta (perpendicular to the crack plane) and tb (perpendicular to the substrate). To bound Zs, a trial displacement uses modes sin(kk·z) decaying away from the crack, where z is height and kk an odd multiple of π/(2·hs). Finally, ms = √(Mμ), with M the constrained modulus and μ the shear modulus.
-/

open Real

namespace CrackingThicknessOfAShrinkingGel

/-- The shrinkage strain −ss and the Poisson contraction caused by the biaxial stress Y·ss/(1−v) add up to the thickness strain −ss·(1+v)/(1−v). -/
theorem thickness_strain_of_uncracked_film (Y ss v : ℝ) (hY : 0 < Y) (hss : 0 < ss) (hv : 0 < v) (hne : 1 - v ≠ 0) :
    (-ss) - 2 * v * (Y * ss / (1 - v)) / Y = (-ss) * (1 + v) / (1 - v) := by
  field_simp
  ring

/-- With the stress v·(ta+tb) along the channel, as plane strain requires, Hooke's law for the strain perpendicular to the crack plane takes the form (ta − ν′·tb)/E′. -/
theorem hooke_law_in_plane_strain_constants (Y ta tb v : ℝ) (hY : 0 < Y) (hv : 0 < v) (hne : Y / (1 - v ^ 2) ≠ 0) (hne1 : 1 - v ≠ 0)
    (hne2 : 1 - v ^ 2 ≠ 0) :
    (ta - v * (v * (ta + tb) + tb)) / Y = (ta - v / (1 - v) * tb) / (Y / (1 - v ^ 2)) := by
  field_simp
  ring

/-- The shear compliance written with the plane-strain constants, 2(1+ν′)/E′, equals the ordinary shear compliance 2(1+v)/Y. -/
theorem shear_compliance_in_plane_strain_constants (Y v : ℝ) (hY : 0 < Y) (hv : 0 < v) (hne : Y / (1 - v ^ 2) ≠ 0) (hne1 : 1 - v ≠ 0)
    (hne2 : 1 - v ^ 2 ≠ 0) :
    2 * (1 + v / (1 - v)) / (Y / (1 - v ^ 2)) = 2 * (1 + v) / Y := by
  field_simp
  ring

/-- With the film stress sg = Y·ss/(1−v), the energy release rate Zs·sg²·hs/E′ equals Zs·Y·ss²·hs·(1+v)/(1−v). -/
theorem energy_release_rate_in_terms_of_shrinkage (Y ss hs Zs v : ℝ) (hY : 0 < Y) (hss : 0 < ss) (hhs : 0 < hs) (hZs : 0 < Zs) (hv : 0 < v)
    (hne : Y / (1 - v ^ 2) ≠ 0) (hne1 : 1 - v ≠ 0) (hne2 : 1 - v ^ 2 ≠ 0) :
    Zs * (Y * ss / (1 - v)) ^ 2 * hs / (Y / (1 - v ^ 2)) = Zs * Y * ss ^ 2 * hs * (1 + v) / (1 - v) := by
  field_simp
  ring

/-- The energy released per unit channel length, Zs·sg²·hs²/E′, equals the stored energy density Y·ss²/(1−v) times the cross-section of a strip of film of width Zs·(1+v)·hs and thickness hs. -/
theorem released_energy_equals_energy_stored_in_strip (Y ss hs Zs v : ℝ) (hY : 0 < Y) (hss : 0 < ss) (hhs : 0 < hs) (hZs : 0 < Zs) (hv : 0 < v)
    (hne : Y / (1 - v ^ 2) ≠ 0) (hne1 : 1 - v ≠ 0) (hne2 : 1 - v ^ 2 ≠ 0) :
    Zs * (Y * ss / (1 - v)) ^ 2 * hs ^ 2 / (Y / (1 - v ^ 2)) = Zs * (1 + v) * (Y * ss ^ 2 / (1 - v)) * hs ^ 2 := by
  field_simp
  ring

/-- At the thickness Gs·(1−v)/(Zs·Y·(1+v)·ss²), the energy release rate of the channel equals the fracture energy Gs. -/
theorem release_rate_equals_fracture_energy_at_cracking_thickness (Y ss Zs Gs v : ℝ) (hY : 0 < Y) (hss : 0 < ss) (hZs : 0 < Zs) (hGs : 0 < Gs) (hv : 0 < v)
    (hne : Y / (1 - v ^ 2) ≠ 0) (hne1 : 1 - v ≠ 0) (hne2 : 1 - v ^ 2 ≠ 0) :
    Zs * (Y * ss / (1 - v)) ^ 2 * (Gs * (1 - v) / (Zs * Y * (1 + v) * ss ^ 2)) / (Y / (1 - v ^ 2)) = Gs := by
  field_simp
  ring

/-- The constrained modulus M = E′/(1−ν′²) equals Y·(1−v)/((1+v)(1−2v)). -/
theorem constrained_modulus_from_plane_strain_constants (Y v : ℝ) (hY : 0 < Y) (hv : 0 < v) (hne : 1 - (v / (1 - v)) ^ 2 ≠ 0)
    (hne1 : 1 - v ^ 2 ≠ 0) (hne2 : 1 - v ≠ 0) (hne3 : (1 + v) * (1 - 2 * v) ≠ 0) :
    Y / (1 - v ^ 2) / (1 - (v / (1 - v)) ^ 2) = Y * (1 - v) / ((1 + v) * (1 - 2 * v)) := by
  field_simp
  ring

/-- At the amplitude A = 2·sg/(ms·hs·kk²), the potential energy A²·kk·hs·ms/4 − sg·A/kk of one trial mode equals −sg²/(ms·hs·kk³). -/
theorem trial_mode_potential_energy_at_chosen_amplitude (hs sg kk ms : ℝ) (hhs : 0 < hs) (hsg : 0 < sg) (hkk : 0 < kk) (hms : 0 < ms) :
    (2 * sg / (ms * hs * kk ^ 2)) ^ 2 * kk * hs * ms / 4 - sg * (2 * sg / (ms * hs * kk ^ 2)) / kk = (-sg ^ 2) / (ms * hs * kk ^ 3) := by
  field_simp
  ring

end CrackingThicknessOfAShrinkingGel
